import Mathlib

/-!
# Free-energy coefficients and the parameter η in the Bean–Rodbell model

A ferromagnet of localised moments with angular momentum j is treated in molecular-field theory at zero magnetic field. Its ordering temperature is T0(1 + bt·ω), where ω is the volume strain relative to zero pressure and zero magnetisation. The elastic energy is ω²/(2k), with k the compressibility at fixed magnetisation. The pressure is p, the magnetisation divided by its saturation value is m, and nt = N·kB·T0, with N moments per unit reference volume. Free energies are per unit reference volume.

The entropy lost on magnetising, in units of N·kB, is Aj·m² + Cj·m⁴ to fourth order. With level weights proportional to exp(xμ/j), μ = −j, …, j, the magnetisation is m = aj·x − bj·x³ to third order in x.
-/

open Real

namespace FreeEnergyCoefficientsAndTheParameter

/-- At the strain ω = k(Aj·nt·bt·m² − p), the sum of the exchange energy, the elastic energy and the pressure term equals −Aj·nt(1 − bt·k·p)m² − ½k(Aj·nt·bt)²m⁴ − ½k·p². -/
theorem free_energy_without_entropy_term_at_equilibrium_strain (j k nt bt p m Aj : ℝ) (hj : 0 < j) (hk : 0 < k) (hnt : 0 < nt) (hbt : 0 < bt)
    (hp : 0 < p) (hm : 0 < m) (eAj : Aj = 3 * j / (2 * (j + 1))) :
    (-(3 * j / (2 * (j + 1)))) * nt * (1 + bt * (k * (Aj * nt * bt * m ^ 2 - p))) * m ^ 2 + (k * (Aj * nt * bt * m ^ 2 - p)) ^ 2 / (2 * k) + p * (k * (Aj * nt * bt * m ^ 2 - p)) = (-Aj) * nt * (1 - bt * k * p) * m ^ 2 - k * (Aj * nt * bt) ^ 2 * m ^ 4 / 2 - k * p ^ 2 / 2 := by
  subst eAj
  field_simp
  ring

/-- The m² coefficient of the entropy loss, obtained from the magnetisation series as 1/(2aj), equals Aj = 3j/[2(j + 1)]. -/
theorem entropy_quadratic_coefficient_from_magnetisation_series (j Aj aj : ℝ) (hj : 0 < j) (eAj : Aj = 3 * j / (2 * (j + 1)))
    (eaj : aj = (j + 1) / (3 * j)) :
    1 / (2 * aj) = Aj := by
  subst eaj eAj
  field_simp

/-- The m⁴ coefficient of the entropy loss, obtained from the magnetisation series as bj/(4aj⁴), equals Cj = 9[(2j + 1)⁴ − 1]/[320(j + 1)⁴]. -/
theorem entropy_quartic_coefficient_from_magnetisation_series (j Cj aj bj : ℝ) (hj : 0 < j)
    (eCj : Cj = 9 * ((2 * j + 1) ^ 4 - 1) / (320 * (j + 1) ^ 4))
    (eaj : aj = (j + 1) / (3 * j)) (ebj : bj = ((2 * j + 1) ^ 4 - 1) / (720 * j ^ 4)) :
    bj / (4 * aj ^ 4) = Cj := by
  subst ebj eaj eCj
  field_simp
  ring

/-- The Bean–Rodbell parameter η, the ratio of the strain-induced m⁴ term ½k(Aj·nt·bt)² to the entropy term nt·Cj at T0, equals 40·nt·k·bt²[j(j + 1)]²/[(2j + 1)⁴ − 1]. -/
theorem bean_rodbell_parameter_in_terms_of_angular_momentum (j k nt bt Aj Cj : ℝ) (hj : 0 < j) (hk : 0 < k) (hnt : 0 < nt) (hbt : 0 < bt)
    (hne : 2 * Cj ≠ 0) (hne1 : (2 * j + 1) ^ 4 - 1 ≠ 0) (eAj : Aj = 3 * j / (2 * (j + 1)))
    (eCj : Cj = 9 * ((2 * j + 1) ^ 4 - 1) / (320 * (j + 1) ^ 4)) :
    k * nt * bt ^ 2 * Aj ^ 2 / (2 * Cj) = 40 * nt * k * bt ^ 2 * (j * (j + 1)) ^ 2 / ((2 * j + 1) ^ 4 - 1) := by
  subst eCj eAj
  field_simp
  ring

end FreeEnergyCoefficientsAndTheParameter
